import Mathlib

/-!
# Exchange of energy and particles between two classical bodies

Classical bodies A and B start in independent grand-canonical states with inverse temperatures betA, betB and chemical potentials cpA, cpB. A microstate has energies enA, enB and particle numbers nA, nB. During an isolated contact, A loses energy qq and nn particles; B gains nn particles and energy qq + ww, where ww is the net work of switching the coupling on and off.

The second theorem concerns two rods of lengths L_A, L_B and temperatures T_A, T_B, each represented by its fundamental longitudinal mode and joined by a phase-averaged spring. Here t1 = k_B·T_A, t2 = k_B·T_B·L_B/L_A, and et is the fraction of action passing from an excited rod to one at rest. With s = 1/t2 − 1/t1, the generating function ⟨exp(−lam·Q)⟩ of the energy Q lost by A is taken as G(lam) = 1/(1 + et·t1·t2·lam·(s − lam)).
-/

open Real

namespace ExchangeOfEnergyAndParticlesBetween

/-- The exponent of the initial grand-canonical weight, evaluated at the starting microstate minus its value at the final microstate, equals (betB − betA)·qq + (betA·cpA − betB·cpB)·nn + betB·ww. -/
theorem log_weight_ratio_eq_energy_particle_and_work_terms (betA betB cpA cpB enA enB nA nB qq nn ww : ℝ) :
    (-betA) * (enA - cpA * nA) - betB * (enB - cpB * nB) - ((-betA) * (enA - qq - cpA * (nA - nn)) - betB * (enB + qq + ww - cpB * (nB + nn))) = (betB - betA) * qq + (betA * cpA - betB * cpB) * nn + betB * ww := by
  ring

/-- For positive t1, t2 and et, minus the derivative of G with respect to lam at lam = 0, which is the mean energy lost by rod A, equals et·(t1 − t2). -/
theorem mean_energy_transfer_from_generating_function (t1 t2 et : ℝ) (ht1 : 0 < t1) (ht2 : 0 < t2) (het : 0 < et)
    (hne : 1 + et * t1 * t2 * 0 * (1 / t2 - 1 / t1 - 0) ≠ 0) :
    -deriv (fun lam ↦ 1 / (1 + et * t1 * t2 * lam * (1 / t2 - 1 / t1 - lam))) 0 = et * (t1 - t2) := by
  have hder : HasDerivAt (fun lam ↦ 1 / (1 + et * t1 * t2 * lam * (1 / t2 - 1 / t1 - lam))) _ 0 :=
    (hasDerivAt_const _ 1).fun_div ((((hasDerivAt_id' _).const_mul (et * t1 * t2)).fun_mul ((hasDerivAt_id' _).const_sub (1 / t2 - 1 / t1))).const_add 1) (by positivity)
  rw [hder.deriv]
  field_simp
  ring

end ExchangeOfEnergyAndParticlesBetween
